import Mathlib

/-!
# Thermal oxidation of silicon: time shift from fast initial growth

An oxide grows on a flat silicon surface at constant temperature and oxidant pressure. Its growth rate depends on thickness alone and is never below the linear-parabolic reference rate B/(2x + A) at thickness x, where A and B are positive constants and A is a length. At late times the growth approaches a reference curve shifted by a constant time τ.

In the first theorem, x is the true oxide thickness at time t, and z is the thickness on the shifted reference curve at the same time, given by z² + A·z = B·(t + τ).

In the second theorem, y is the oxide thickness as a variable. It concerns a model in which the time saved per unit of thickness, relative to the reference law, is proportional to (2y + A)·exp(−y/L). L is the length in this exponential factor.
-/

open Real

namespace ThermalOxidationOfSiliconTimeShift

/-- The difference between z² + A·z for the shifted reference thickness and x² + A·x for the true thickness factors into the thickness difference z − x and the sum z + x + A. -/
theorem shifted_reference_sub_true_thickness_factorization (x A z : ℝ) (hx : 0 < x) (hA : 0 < A) (hz : 0 < z) :
    (z - x) * (z + x + A) = z ^ 2 + A * z - x ^ 2 - A * x := by
  ring

/-- The derivative of −L·(2y + A + 2L)·exp(−y/L) with respect to the oxide thickness y is (2y + A)·exp(−y/L). -/
theorem deriv_antiderivative_of_time_saving_profile (y A L : ℝ) (hy : 0 < y) (hA : 0 < A) (hL : 0 < L) :
    deriv (fun y ↦ (-L) * (2 * y + A + 2 * L) * exp ((-y) / L)) y = (2 * y + A) * exp ((-y) / L) := by
  have hder : HasDerivAt (fun y ↦ (-L) * (2 * y + A + 2 * L) * exp ((-y) / L)) _ y :=
    (((((hasDerivAt_id' _).const_mul 2).add_const A).add_const (2 * L)).const_mul (-L)).fun_mul ((hasDerivAt_id' _).fun_neg.div_const L).exp
  rw [hder.deriv]
  field_simp
  ring

end ThermalOxidationOfSiliconTimeShift
